import Mathlib

/-!
# Lorentzian voltage noise of a floating silicon-on-insulator body

A floating silicon-on-insulator body of constant capacitance Cs gains holes by Poisson generation (current I) and loses them through a junction with current I₀[exp(V/(mm·vt)) − 1]. The generation, incoming junction and outgoing junction streams are independent, I ≫ I₀, and the spectrum assumes small voltage fluctuations. V is the body voltage, q the elementary charge, vt = kT/q the thermal voltage, mm the ideality factor, and J = I + I₀ the outgoing stream's current at the operating point V₀. gs = J/(mm·vt) is the junction conductance, Sx = 4qJ the one-sided current noise density, f the frequency and fk = gs/(2π·Cs) the corner frequency.

nr is the excess hole number (treated as real), xr its value at V₀, and es = q/(Cs·mm·vt) one hole's voltage step in units of mm·vt. The ratio of entry rate to exit rate is exp(−es·(nr − xr)).
-/

open Real

namespace LorentzianVoltageNoiseOfAFloating

/-- The Lorentzian 4σ²τ/(1 + (2πfτ)²), with variance σ² = Sx/(4·gs·Cs) and relaxation time τ = Cs/gs, equals Sx/(gs² + (2πf·Cs)²). This is the current noise density times the squared magnitude of the impedance of gs and Cs in parallel. -/
theorem lorentzian_eq_current_noise_times_impedance_sq (Cs f Sx gs : ℝ) (hCs : 0 < Cs) (hf : 0 < f) (hSx : 0 < Sx) (hgs : 0 < gs) :
    4 * Sx / (4 * gs * Cs) * (Cs / gs) / (1 + (2 * π * f * Cs / gs) ^ 2) = Sx / (gs ^ 2 + (2 * π * f * Cs) ^ 2) := by
  field_simp

/-- With current noise density 4qJ and conductance J/(mm·vt), the voltage spectrum is a Lorentzian with plateau 4q·mm²·vt²/J and corner frequency J/(2π·mm·vt·Cs). -/
theorem voltage_spectrum_in_plateau_corner_form (q vt mm J Cs f : ℝ) (hq : 0 < q) (hvt : 0 < vt) (hmm : 0 < mm) (hJ : 0 < J)
    (hCs : 0 < Cs) (hf : 0 < f) :
    4 * q * J / ((J / (mm * vt)) ^ 2 + (2 * π * f * Cs) ^ 2) = 4 * q * mm ^ 2 * vt ^ 2 / J / (1 + (f / (J / (2 * π * mm * vt * Cs))) ^ 2) := by
  field_simp

/-- The envelope 1/(πf) minus the spectrum per unit variance, (2/π)·fk/(f² + fk²), equals (f − fk)²/(πf·(f² + fk²)). -/
theorem envelope_minus_normalized_lorentzian_eq (f fk : ℝ) (hf : 0 < f) (hfk : 0 < fk) :
    1 / (π * f) - 2 / π * fk / (f ^ 2 + fk ^ 2) = (f - fk) ^ 2 / (π * f * (f ^ 2 + fk ^ 2)) := by
  field_simp
  ring

/-- At the current 2π·mm·vt·Cs·f, which puts the corner frequency at f, the voltage spectrum at f equals q·mm·vt/(π·Cs·f), that is, mm·kT/(π·Cs·f). -/
theorem spectrum_meets_envelope_at_corner (q vt mm Cs f : ℝ) (hq : 0 < q) (hvt : 0 < vt) (hmm : 0 < mm) (hCs : 0 < Cs) (hf : 0 < f) :
    4 * q * mm ^ 2 * vt ^ 2 / (2 * π * mm * vt * Cs * f) / (1 + (f / (2 * π * mm * vt * Cs * f / (2 * π * mm * vt * Cs))) ^ 2) = q * mm * vt / (π * Cs * f) := by
  field_simp
  ring

/-- The Gaussian exponent −es·(n − (xr − 1/2))²/2 changes by −es·(nr − xr) from n = nr − 1 to n = nr. This is the logarithm of the ratio of the holes' entry rate to their exit rate in state nr. -/
theorem gaussian_exponent_step_eq_log_rate_ratio (es xr nr : ℝ) (hes : 0 < es) :
    (-es) * (nr - (xr - 1 / 2)) ^ 2 / 2 + es * (nr - 1 - (xr - 1 / 2)) ^ 2 / 2 = (-es) * (nr - xr) := by
  ring

end LorentzianVoltageNoiseOfAFloating
